import Mathlib

/-!
# Riccati equations of the zero-energy s-wave problem for U(r) = 1 − 2/r

Two particles of reduced mass μ interact through a central potential V(r), with U = 2μV/ħ². The regular zero-energy s-wave solution obeys u₀″ = U u₀ with u₀(0) = 0, where a prime means d/dr. The potential cut off at radius r has scattering length a(r) = r − u₀/u₀′. Its reciprocal is b = 1/a, and w = r u₀′/u₀ is r times the logarithmic derivative of u₀.

The theorems treat the particular case U(r) = 1 − 2/r, u₀ = r exp(−r), in dimensionless units, for which a(r) = r − r/(1 − r) and w(r) = 1 − r. The variable r is the radius, with r > 0; ar is the value a(r), and wr is the value w(r). The function a(r) has a pole at r = 1.
-/

open Real

namespace RiccatiEquationsOfTheZeroEnergy

/-- For U = 1 − 2/r, the scattering length a(r) = r − r/(1 − r) satisfies a′ = U (r − a)² at every r > 0 with r ≠ 1. -/
theorem scattering_length_equation_in_example (r ar : ℝ) (hr : 0 < r) (hne : 1 - r ≠ 0) (ear : ar = r - r / (1 - r)) :
    deriv (fun r ↦ r - r / (1 - r)) r = (1 - 2 / r) * (r - ar) ^ 2 := by
  subst ear
  have hder : HasDerivAt (fun r ↦ r - r / (1 - r)) _ r :=
    (hasDerivAt_id' _).fun_sub ((hasDerivAt_id' _).fun_div ((hasDerivAt_id' _).const_sub 1) hne)
  rw [hder.deriv]
  field_simp
  ring

/-- For U = 1 − 2/r and a(r) = r − r/(1 − r), the reciprocal b = 1/a satisfies b′ = −U (1 − r/a)² at every r > 0 with r ≠ 1 and a(r) ≠ 0. -/
theorem reciprocal_scattering_length_equation_in_example (r ar : ℝ) (hr : 0 < r) (hne : 1 - r ≠ 0) (hne1 : r - r / (1 - r) ≠ 0) (hne2 : ar ≠ 0)
    (ear : ar = r - r / (1 - r)) :
    deriv (fun r ↦ 1 / (r - r / (1 - r))) r = (-(1 - 2 / r)) * (1 - r / ar) ^ 2 := by
  subst ear
  have hder : HasDerivAt (fun r ↦ 1 / (r - r / (1 - r))) _ r :=
    (hasDerivAt_const _ 1).fun_div ((hasDerivAt_id' _).fun_sub ((hasDerivAt_id' _).fun_div ((hasDerivAt_id' _).const_sub 1) hne)) hne1
  rw [hder.deriv]
  grind

/-- For U = 1 − 2/r, the scaled logarithmic derivative w(r) = 1 − r satisfies w′ = rU + w(1 − w)/r at every r > 0. -/
theorem scaled_log_derivative_equation_in_example (r wr : ℝ) (hr : 0 < r) (ewr : wr = 1 - r) :
    deriv (fun r ↦ 1 - r) r = r * (1 - 2 / r) + wr * (1 - wr) / r := by
  subst ewr
  have hder : HasDerivAt (fun r ↦ 1 - r) _ r :=
    (hasDerivAt_id' _).const_sub 1
  rw [hder.deriv]
  field_simp
  ring

end RiccatiEquationsOfTheZeroEnergy
